import Mathlib

/-!
# End strains of an extensional bar coupling two vibrating plates

Two identical square nickel plates vibrate in a contour mode, and a bar joins the midpoints of their facing edges. The motion is linear and undamped, and the bar carries uniaxial stress without lateral inertia. The coordinate x runs along the bar from plate 1 (x = 0) to plate 2 (x = l), so l is the bar length. The wavenumber k is the angular frequency divided by the bar's extensional wave velocity. The displacement amplitudes of the two coupling points are u1 and u2, both measured along +x. The bar's displacement field is taken as

u(x) = (u1 sin(k(l − x)) + u2 sin(kx)) / sin(kl).

With Young's modulus E and cross-section A, the bar exerts the forces EA u′(0) on plate 1 and −EA u′(l) on plate 2, where u′ = du/dx is the axial strain. Both theorems assume positive k, l, u1, u2 and sin(kl) ≠ 0.
-/

open Real

namespace EndStrainsOfAnExtensionalBar

/-- The axial strain u′(0) at the end of the bar joined to plate 1 equals k (u2 − u1 cos(kl)) / sin(kl). -/
theorem bar_strain_at_first_plate (k l u1 u2 : ℝ) (hk : 0 < k) (hl : 0 < l) (hu1 : 0 < u1) (hu2 : 0 < u2)
    (hne : sin (k * l) ≠ 0) :
    deriv (fun x ↦ (u1 * sin (k * (l - x)) + u2 * sin (k * x)) / sin (k * l)) 0 = k * (u2 - u1 * cos (k * l)) / sin (k * l) := by
  have hder : HasDerivAt (fun x ↦ (u1 * sin (k * (l - x)) + u2 * sin (k * x)) / sin (k * l)) _ 0 :=
    (((((hasDerivAt_id' _).const_sub l).const_mul k).sin.const_mul u1).fun_add (((hasDerivAt_id' _).const_mul k).sin.const_mul u2)).div_const (sin (k * l))
  rw [hder.deriv]
  simp
  ring

/-- The negative of the axial strain at the end of the bar joined to plate 2, −u′(l), equals k (u1 − u2 cos(kl)) / sin(kl). -/
theorem negative_bar_strain_at_second_plate (k l u1 u2 : ℝ) (hk : 0 < k) (hl : 0 < l) (hu1 : 0 < u1) (hu2 : 0 < u2)
    (hne : sin (k * l) ≠ 0) :
    -deriv (fun x ↦ (u1 * sin (k * (l - x)) + u2 * sin (k * x)) / sin (k * l)) l = k * (u1 - u2 * cos (k * l)) / sin (k * l) := by
  have hder : HasDerivAt (fun x ↦ (u1 * sin (k * (l - x)) + u2 * sin (k * x)) / sin (k * l)) _ l :=
    (((((hasDerivAt_id' _).const_sub l).const_mul k).sin.const_mul u1).fun_add (((hasDerivAt_id' _).const_mul k).sin.const_mul u2)).div_const (sin (k * l))
  rw [hder.deriv]
  simp
  ring

end EndStrainsOfAnExtensionalBar
